import Mathlib

/-!
# Energy and critical wavelength of a ripple on a stressed solid

A deep, isotropic, linearly elastic solid with Young modulus Y and Poisson ratio nu carries a uniform in-plane stress sig along x. Its free surface has the orientation-independent surface energy gam and a shallow ripple of height amp·cos(kx), with amplitude amp and wavenumber k. The ripple's displacements are in plane strain.

At fixed mean height and mean in-plane strain, Fel is the elastic energy change due to the ripple and dF the total energy change, both to second order in amp and per unit area of the flat surface. The critical wavenumber is kcs.

For a film strained equally in both in-plane directions, e1 is the elastic strain, Y·e1/(1 − nu) the stress and Y/(1 − nu) the biaxial modulus. Kk and Gg are the bulk and shear moduli of an isotropic solid.
-/

open Real

namespace EnergyAndCriticalWavelengthOfA

/-- The surface energy cost gam·k²·amp²/4 and the elastic energy change Fel add up to gam·amp²·k·(k − kcs)/4, where kcs = 2(1 − nu²)·sig²/(Y·gam). -/
theorem ripple_energy_eq_critical_wavenumber_form (k amp sig nu Y gam Fel dF kcs : ℝ) (hk : 0 < k) (hamp : 0 < amp) (hsig : 0 < sig)
    (hnu : 0 < nu) (hY : 0 < Y) (hgam : 0 < gam)
    (eFel : Fel = (-(1 - nu ^ 2)) * sig ^ 2 * k * amp ^ 2 / (2 * Y))
    (edF : dF = gam * k ^ 2 * amp ^ 2 / 4 + Fel)
    (ekcs : kcs = 2 * (1 - nu ^ 2) * sig ^ 2 / (Y * gam)) :
    dF = gam * amp ^ 2 * k * (k - kcs) / 4 := by
  subst ekcs edF eFel
  field_simp
  ring

/-- For a film under equal biaxial strain e1, the critical wavelength, 2π divided by the critical wavenumber, equals π·gam/((1 + nu)·M·e1²), where M = Y/(1 − nu) is the biaxial modulus. -/
theorem critical_wavelength_of_biaxially_strained_film (nu Y gam e1 : ℝ) (hnu : 0 < nu) (hY : 0 < Y) (hgam : 0 < gam) (he1 : 0 < e1)
    (hne : 2 * (1 - nu ^ 2) * (Y * e1 / (1 - nu)) ^ 2 / (Y * gam) ≠ 0) (hne1 : 1 - nu ≠ 0)
    (hne2 : (1 + nu) * (Y / (1 - nu)) * e1 ^ 2 ≠ 0) :
    2 * π / (2 * (1 - nu ^ 2) * (Y * e1 / (1 - nu)) ^ 2 / (Y * gam)) = π * gam / ((1 + nu) * (Y / (1 - nu)) * e1 ^ 2) := by
  grind

/-- If the Young modulus E = 9·Kk·Gg/(3·Kk + Gg) and the Poisson ratio ν = (3·Kk − 2·Gg)/(2(3·Kk + Gg)) are inserted into E/(3(1 − 2ν)), the result is the bulk modulus Kk. -/
theorem bulk_modulus_from_young_modulus_and_poisson_ratio (Kk Gg : ℝ) (hKk : 0 < Kk) (hGg : 0 < Gg)
    (hne : 3 * (1 - 2 * ((3 * Kk - 2 * Gg) / (2 * (3 * Kk + Gg)))) ≠ 0) :
    9 * Kk * Gg / (3 * Kk + Gg) / (3 * (1 - 2 * ((3 * Kk - 2 * Gg) / (2 * (3 * Kk + Gg))))) = Kk := by
  grind

/-- If the Young modulus E = 9·Kk·Gg/(3·Kk + Gg) and the Poisson ratio ν = (3·Kk − 2·Gg)/(2(3·Kk + Gg)) are inserted into E/(2(1 + ν)), the result is the shear modulus Gg. -/
theorem shear_modulus_from_young_modulus_and_poisson_ratio (Kk Gg : ℝ) (hKk : 0 < Kk) (hGg : 0 < Gg)
    (hne : 2 * (1 + (3 * Kk - 2 * Gg) / (2 * (3 * Kk + Gg))) ≠ 0) :
    9 * Kk * Gg / (3 * Kk + Gg) / (2 * (1 + (3 * Kk - 2 * Gg) / (2 * (3 * Kk + Gg)))) = Gg := by
  grind

end EnergyAndCriticalWavelengthOfA
